import Mathlib

/-!
# Seniority in an electron shell: pairing and Casimir eigenvalues

Consider Nn equivalent electrons in a shell of orbital angular momentum l, with Om = 2l + 1 orbitals. The operator Q₊ creates a ¹S pair and its adjoint Q₋ removes one. A state of seniority v arises by adding n = (Nn − v)/2 pairs to a v-electron state annihilated by Q₋; its quasispin is Q = (Om − v)/2. Two consequences of the fermion anticommutation rules are taken as premises: on such a state Q₊Q₋ has the eigenvalue n(Om − v − n + 1), and the quadratic Casimir operator of the symplectic group Sp(4l + 2) has the eigenvalue Om(Om + 2)/2 − 2Q(Q + 1). The theorems are the algebraic steps that bring these eigenvalues into closed form, with Om, Nn and v treated as positive real numbers.
-/

open Real

namespace SeniorityInAnElectronShellPairing

/-- With n = (Nn − v)/2 added pairs, the expression n(Om − v − n + 1) for the eigenvalue of Q₊Q₋ equals (Nn − v)(2·Om + 2 − Nn − v)/4. -/
theorem pairing_eigenvalue_in_electron_number_and_seniority (Om Nn v : ℝ) (hOm : 0 < Om) (hNn : 0 < Nn) (hv : 0 < v) :
    (Nn - v) / 2 * (Om - v - (Nn - v) / 2 + 1) = (Nn - v) * (2 * Om + 2 - Nn - v) / 4 := by
  ring

/-- With the quasispin Q = (Om − v)/2, the expression Om(Om + 2)/2 − 2Q(Q + 1) for the Casimir eigenvalue equals v(2·Om + 2 − v)/2. -/
theorem casimir_eigenvalue_in_seniority (Om v : ℝ) (hOm : 0 < Om) (hv : 0 < v) :
    Om * (Om + 2) / 2 - (Om - v) * ((Om - v) / 2 + 1) = v * (2 * Om + 2 - v) / 2 := by
  ring

end SeniorityInAnElectronShellPairing
